import Mathlib

/-!
# Ions drifting through a gas: collision energy and velocity relaxation

Ions of mass mA drift through a uniform gas of molecules of mass mB under a constant, uniform electric field. The gas is at rest with a Maxwellian velocity distribution, collisions are elastic, the velocities of the partners before a collision are independent, and the momentum-transfer collision frequency nuu is constant. The reduced mass is red, th is the Boltzmann constant times the gas temperature, and fo is the electric force on an ion. The steady drift velocity is us, and es is the steady mean kinetic energy of an ion in the laboratory frame, taken in its Wannier form. At time tt the mean ion velocity along the field is ut, du is its deviation from us at time zero, and ra is the decay rate of this deviation.
-/

open Real

namespace IonsDriftingThroughAGasCollision

/-- For ions with the Wannier energy es, the mean kinetic energy of relative motion of an ion and a gas molecule equals 3/2 th plus half the molecular mass times the squared drift velocity. -/
theorem mean_collision_energy_eq_thermal_add_drift_term (mA mB th nuu fo red us es : ℝ) (hmA : 0 < mA) (hmB : 0 < mB) (hth : 0 < th)
    (hnuu : 0 < nuu) (hfo : 0 < fo) (ered : red = mA * mB / (mA + mB))
    (eus : us = fo / (red * nuu)) (ees : es = 3 * th / 2 + mA * us ^ 2 / 2 + mB * us ^ 2 / 2) :
    red / mA * es + red / mB * 3 * th / 2 = 3 * th / 2 + mB * us ^ 2 / 2 := by
  subst ees eus ered
  field_simp
  ring

/-- If the mean ion velocity is the steady drift velocity plus a deviation that decays exponentially at the rate ra, then the ion mass times its time derivative equals the electric force minus the collisional friction red * nuu * ut. -/
theorem exponential_velocity_relaxation_satisfies_momentum_balance (mA mB nuu tt fo du red ra us ut : ℝ) (hmA : 0 < mA) (hmB : 0 < mB) (hnuu : 0 < nuu)
    (htt : 0 < tt) (hfo : 0 < fo) (hdu : 0 < du) (ered : red = mA * mB / (mA + mB))
    (era : ra = red * nuu / mA) (eus : us = fo / (red * nuu))
    (eut : ut = us + du * exp ((-ra) * tt)) :
    mA * deriv (fun tt ↦ fo / (mA * mB / (mA + mB) * nuu) + du * exp ((-(mA * mB / (mA + mB) * nuu / mA)) * tt)) tt = fo - red * nuu * ut := by
  subst eut eus era ered
  have hder : HasDerivAt (fun tt ↦ fo / (mA * mB / (mA + mB) * nuu) + du * exp ((-(mA * mB / (mA + mB) * nuu / mA)) * tt)) _ tt :=
    (((hasDerivAt_id' _).const_mul (-(mA * mB / (mA + mB) * nuu / mA))).exp.const_mul du).const_add (fo / (mA * mB / (mA + mB) * nuu))
  rw [hder.deriv]
  field_simp
  ring

end IonsDriftingThroughAGasCollision
